import Mathlib

/-!
# Hole density and slope factor in partly compensated p-GaN

A p-type layer contains N_A single acceptors of energy E_A and N_D < N_A fully ionised donors per volume. Holes, of density p, obey Boltzmann statistics; electrons are neglected. Neutrality gives p(p + N_D)/(N_A − N_D − p) = K, where K = (N_v/g)·exp(−E_A/kT), N_v ∝ T^(3/2) is the valence band's effective density of states and g the acceptor degeneracy.

Write kap = K/N_A, r = N_D/N_A (the compensation ratio) and Dd = √((kap − r)² + 4·kap). The neutrality condition is solved by xs = p/N_A = (Dd − kap − r)/2.

The apparent activation energy −d ln p/d(1/kT) equals (E_A + 3kT/2)·S, with slope factor S = d ln xs/d ln kap at fixed r. Two expressions for S are taken as given: SD = 1/(1 + xs/(xs + r) + xs/(1 − r − xs)) and the closed form SC = (1 − (kap − r)/Dd)/2.
-/

open Real

namespace HoleDensityAndSlopeFactorIn

/-- For positive kap and r and nonzero denominators, the slope factor SD, evaluated at the hole fraction xs = (Dd − kap − r)/2, equals the closed form SC. -/
theorem slope_factor_eq_closed_form (kap r Dd SC xs SD : ℝ) (hkap : 0 < kap) (hr : 0 < r) (hne : Dd ≠ 0)
    (hne1 : 1 + xs / (xs + r) + xs / (1 - r - xs) ≠ 0) (hne2 : xs + r ≠ 0)
    (hne3 : 1 - r - xs ≠ 0) (eDd : Dd = √((kap - r) ^ 2 + 4 * kap))
    (eSC : SC = (1 - (kap - r) / Dd) / 2) (exs : xs = (Dd - kap - r) / 2)
    (eSD : SD = 1 / (1 + xs / (xs + r) + xs / (1 - r - xs))) :
    SD = SC := by
  subst eSD exs eSC eDd
  grind

/-- At kap = r > 0, that is K = N_D, the closed form of the slope factor equals 1/2. -/
theorem closed_form_slope_factor_eq_half_at_midpoint (r : ℝ) (hr : 0 < r) (hne : √((r - r) ^ 2 + 4 * r) ≠ 0) :
    (1 - (r - r) / √((r - r) ^ 2 + 4 * r)) / 2 = 1 / 2 := by
  ring

/-- At kap = r > 0, the hole fraction p/N_A = (Dd − kap − r)/2 equals √r − r. -/
theorem hole_fraction_at_midpoint (r : ℝ) (hr : 0 < r) :
    (√((r - r) ^ 2 + 4 * r) - r - r) / 2 = √r - r := by
  simp
  ring

end HoleDensityAndSlopeFactorIn
